import Mathlib

/-!
# Dwell times of threshold telegraph noise in a flash memory cell

The threshold voltage of an n-channel NAND flash cell at constant bias and temperature switches between two levels because of a single electron trap. The threshold is low while the trap is empty and high while it is filled. Capture and emission have constant rates 1/tau and 1/taue, and the dwell times are independent. Thus tau is the mean dwell time in the empty state and taue that in the filled state. The variable t is a dwell time in the empty state, with survival probability exp(−t/tau). A record contains k complete dwell times in the empty state, and xm is their sample mean. In the steady state the trap is empty with probability tau/(tau + taue) and otherwise filled.
-/

open Real

namespace DwellTimesOfThresholdTelegraphNoise

/-- The negative derivative of the survival probability exp(−t/tau) with respect to t is the dwell-time density exp(−t/tau)/tau. -/
theorem dwell_time_density_from_survival_probability (t tau : ℝ) (ht : 0 < t) (htau : 0 < tau) :
    -deriv (fun t ↦ exp ((-t) / tau)) t = exp ((-t) / tau) / tau := by
  have hder : HasDerivAt (fun t ↦ exp ((-t) / tau)) _ t :=
    ((hasDerivAt_id' _).fun_neg.div_const tau).exp
  rw [hder.deriv]
  ring

/-- The density of dwell times per unit of ln t is g = (t/tau)·exp(−t/tau). Its derivative with respect to ln t, written as t·dg/dt, equals (1 − t/tau)·g. -/
theorem log_time_density_slope (t tau : ℝ) (ht : 0 < t) (htau : 0 < tau) :
    t * deriv (fun t ↦ t * exp ((-t) / tau) / tau) t = (1 - t / tau) * t * exp ((-t) / tau) / tau := by
  have hder : HasDerivAt (fun t ↦ t * exp ((-t) / tau) / tau) _ t :=
    ((hasDerivAt_id' _).fun_mul ((hasDerivAt_id' _).fun_neg.div_const tau).exp).div_const tau
  rw [hder.deriv]
  ring

/-- The log-likelihood −k·ln(tau) − k·xm/tau of the recorded dwell times has the derivative k·(xm − tau)/tau² with respect to tau. -/
theorem log_likelihood_derivative_in_mean_dwell_time (tau k xm : ℝ) (htau : 0 < tau) (hk : 0 < k) (hxm : 0 < xm) :
    deriv (fun tau ↦ (-k) * log tau - k * xm / tau) tau = k * (xm - tau) / tau ^ 2 := by
  have hder : HasDerivAt (fun tau ↦ (-k) * log tau - k * xm / tau) _ tau :=
    (((hasDerivAt_id' _).log (by positivity)).const_mul (-k)).fun_sub ((hasDerivAt_const _ (k * xm)).fun_div (hasDerivAt_id' _) (by positivity))
  rw [hder.deriv]
  field_simp
  ring

/-- With the trap empty with probability tau/(tau + taue) and otherwise filled, the mean rate of captures equals the mean rate of emissions. -/
theorem capture_emission_balance (tau taue : ℝ) (htau : 0 < tau) (htaue : 0 < taue) :
    tau / (tau + taue) / tau = (1 - tau / (tau + taue)) / taue := by
  field_simp
  ring

/-- With the same occupation probabilities, the mean rates of captures and emissions add up to 2/(tau + taue). -/
theorem total_transition_rate (tau taue : ℝ) (htau : 0 < tau) (htaue : 0 < taue) :
    tau / (tau + taue) / tau + (1 - tau / (tau + taue)) / taue = 2 / (tau + taue) := by
  field_simp
  ring

end DwellTimesOfThresholdTelegraphNoise
